import Mathlib

/-!
# Width and length scaling of the threshold shift from localised hot-carrier damage

Hot carriers create defects of mean areal density Nd in a full-width strip of length ell at the drain end of an nMOS transistor with channel width W and gate length L. The defect count is Poisson with mean lam = Nd·W·ell. Each defect adds an independent, exponentially distributed threshold step with mean eta = h0/(W·L), where h0 is a geometry-independent constant (voltage times area). The total threshold shift has the cumulant generating function lam·eta·s/(1−eta·s) for s < 1/eta. With u the failure limit on the shift divided by eta, the Chernoff bound on the failure probability has the exponent lam·t/(1−t) − u·t for 0 < t < 1.

A single defect raises the local threshold by d in a patch of width w and length a. Sheet conductance is proportional to the local overdrive (gate voltage minus threshold), whose undamaged value is Vov.
-/

open Real

namespace WidthAndLengthScalingOfThe

/-- Take the channel as a lane of width w, with the patch in series with the rest of that lane, in parallel with the undamaged remainder. The derivative of the apparent threshold shift with respect to d at d = 0 is then w·a/(W·L), the patch area divided by the gate area. -/
theorem apparent_shift_slope_eq_patch_area_fraction (w a W L Vov : ℝ) (hw : 0 < w) (ha : 0 < a) (hW : 0 < W) (hL : 0 < L) (hVov : 0 < Vov)
    (hne : a / (Vov - 0) + (L - a) / Vov ≠ 0) (hne1 : Vov - 0 ≠ 0) :
    deriv (fun d ↦ Vov - w / W * L / (a / (Vov - d) + (L - a) / Vov) - (1 - w / W) * Vov) 0 = w * a / (W * L) := by
  have hder : HasDerivAt (fun d ↦ Vov - w / W * L / (a / (Vov - d) + (L - a) / Vov) - (1 - w / W) * Vov) _ 0 :=
    (((hasDerivAt_const _ (w / W * L)).fun_div (((hasDerivAt_const _ a).fun_div ((hasDerivAt_id' _).const_sub Vov) (by positivity)).add_const ((L - a) / Vov)) (by positivity)).const_sub Vov).sub_const ((1 - w / W) * Vov)
  rw [hder.deriv]
  grind

/-- For s > 0 and eta·s ≠ 1, the Poisson exponent lam·(z − 1) at z = 1/(1 − eta·s), the expression for the moment generating function of one step, equals lam·eta·s/(1 − eta·s). -/
theorem compound_poisson_cumulant_function_closed_form (s lam eta : ℝ) (hs : 0 < s) (hlam : 0 < lam) (heta : 0 < eta) (hne : 1 - eta * s ≠ 0) :
    lam * (1 / (1 - eta * s) - 1) = lam * eta * s / (1 - eta * s) := by
  field_simp
  ring

/-- The derivative of the cumulant generating function with respect to s at s = 0, which is the mean threshold shift, equals lam·eta. -/
theorem first_cumulant_eq_mean_count_mul_mean_step (lam eta : ℝ) (hlam : 0 < lam) (heta : 0 < eta) (hne : 1 - eta * 0 ≠ 0) :
    deriv (fun s ↦ lam * eta * s / (1 - eta * s)) 0 = lam * eta := by
  have hder : HasDerivAt (fun s ↦ lam * eta * s / (1 - eta * s)) _ 0 :=
    ((hasDerivAt_id' _).const_mul (lam * eta)).fun_div (((hasDerivAt_id' _).const_mul eta).const_sub 1) (by positivity)
  rw [hder.deriv]
  ring

/-- The mean count Nd·W·ell times the mean step h0/(W·L) equals Nd·ell·h0/L, which is independent of the width and inversely proportional to the gate length. -/
theorem mean_shift_independent_of_width (W L ell Nd h0 : ℝ) (hW : 0 < W) (hL : 0 < L) (hell : 0 < ell) (hNd : 0 < Nd)
    (hh0 : 0 < h0) :
    Nd * W * ell * (h0 / (W * L)) = Nd * ell * h0 / L := by
  field_simp

/-- The derivative of the Chernoff exponent lam·t/(1 − t) − u·t with respect to t vanishes at t = 1 − √(lam/u). -/
theorem chernoff_exponent_stationary_point (u lam : ℝ) (hu : 0 < u) (hlam : 0 < lam) (hne : 1 - (1 - √(lam / u)) ≠ 0) :
    deriv (fun t ↦ lam * t / (1 - t) - u * t) (1 - √(lam / u)) = 0 := by
  have hder : HasDerivAt (fun t ↦ lam * t / (1 - t) - u * t) _ (1 - √(lam / u)) :=
    (((hasDerivAt_id' _).const_mul lam).fun_div ((hasDerivAt_id' _).const_sub 1) (by positivity)).fun_sub ((hasDerivAt_id' _).const_mul u)
  rw [hder.deriv]
  grind

end WidthAndLengthScalingOfThe
